import Mathlib

/-!
# Void nucleation at a flat grain boundary under tension

An empty void forms in a polycrystalline metal under a fixed hydrostatic tension sg. The surface energy g and the grain-boundary energy, both per unit area, are isotropic, and the boundaries are flat. Forming the void costs surface energy, but gains the work of the tension and the energy of the boundary area removed. The void surface consists of spherical pieces of radius r. With the void volume written as v·r³, the free energy of formation is v·(3·g·r² − sg·r³), and the critical radius is 2·g/sg.

For a void on a grain face, where two grains meet, x is the cosine of the angle between void surface and boundary, measured inside the void. Force balance makes x the boundary energy divided by 2·g. The number f2 is the void's volume divided by that of a full sphere of radius r.
-/

open Real

namespace VoidNucleationAtAFlatGrain

/-- At the radius r = 2·g/sg, the free energy of formation divided by v, which is 3·g·r² − sg·r³, equals 4·g³/sg². -/
theorem free_energy_over_v_at_critical_radius (g sg : ℝ) (hg : 0 < g) (hsg : 0 < sg) :
    3 * g * (2 * g / sg) ^ 2 - sg * (2 * g / sg) ^ 3 = 4 * g ^ 3 / sg ^ 2 := by
  field_simp
  ring

/-- For a void on a grain face with f2 = (2 − 3·x + x³)/2, 4π·f2 equals the void's surface area 4π·(1 − x) minus 2·x times the removed boundary area π·(1 − x²), both areas in units of r². -/
theorem face_volume_ratio_from_areas (x f2 : ℝ) (hx : 0 < x) (ef2 : f2 = (2 - 3 * x + x ^ 3) / 2) :
    4 * π * f2 = 4 * π * (1 - x) - 2 * x * π * (1 - x ^ 2) := by
  subst ef2
  ring

end VoidNucleationAtAFlatGrain
